import Mathlib

/-!
# Aspect ratio of a resist line during plasma trimming

A resist line with initial height Hs and initial full width Ws is trimmed in a plasma, keeping a rectangular cross-section. Its top recedes at the constant rate av, each sidewall at the constant rate bv. On a fixed floor, at time t it has height H = Hs − av·t, width W = Ws − 2·bv·t and aspect ratio A = H/W. Write A₀ = Hs/Ws and A_c = av/(2·bv), the critical aspect ratio. Hm is the minimum permitted height and Am the maximum permitted aspect ratio. In one variant the floor recedes at the constant rate fv, exposing a pedestal as wide as the resist. In a rate model with isotropic neutral contribution kv and vertical ion contribution sv, a surface whose outward normal makes the angle th with the upward vertical recedes at speed kv + sv·cos th.
-/

open Real

namespace AspectRatioOfAResistLine

/-- Where the width is nonzero, the aspect ratio changes at the rate dA/dt = (2·bv/W)(A − A_c). -/
theorem aspect_ratio_rate_eq_departure_from_critical (Hs Ws av bv t : ℝ) (hHs : 0 < Hs) (hWs : 0 < Ws) (hav : 0 < av) (hbv : 0 < bv)
    (ht : 0 < t) (hne : Ws - 2 * bv * t ≠ 0) :
    deriv (fun t ↦ (Hs - av * t) / (Ws - 2 * bv * t)) t = 2 * bv / (Ws - 2 * bv * t) * ((Hs - av * t) / (Ws - 2 * bv * t) - av / (2 * bv)) := by
  have hder : HasDerivAt (fun t ↦ (Hs - av * t) / (Ws - 2 * bv * t)) _ t :=
    (((hasDerivAt_id' _).const_mul av).const_sub Hs).fun_div (((hasDerivAt_id' _).const_mul (2 * bv)).const_sub Ws) hne
  rw [hder.deriv]
  field_simp
  ring

/-- Where height and width are nonzero, the fractional rate of change of the aspect ratio, (1/A)·dA/dt, equals the fractional rate of width loss 2·bv/W minus the fractional rate of height loss av/H. -/
theorem fractional_aspect_ratio_rate_eq_width_loss_minus_height_loss (Hs Ws av bv t : ℝ) (hHs : 0 < Hs) (hWs : 0 < Ws) (hav : 0 < av) (hbv : 0 < bv)
    (ht : 0 < t) (hne : (Hs - av * t) / (Ws - 2 * bv * t) ≠ 0) (hne1 : Ws - 2 * bv * t ≠ 0)
    (hne2 : Hs - av * t ≠ 0) :
    deriv (fun t ↦ (Hs - av * t) / (Ws - 2 * bv * t)) t / ((Hs - av * t) / (Ws - 2 * bv * t)) = 2 * bv / (Ws - 2 * bv * t) - av / (Hs - av * t) := by
  have hder : HasDerivAt (fun t ↦ (Hs - av * t) / (Ws - 2 * bv * t)) _ t :=
    (((hasDerivAt_id' _).const_mul av).const_sub Hs).fun_div (((hasDerivAt_id' _).const_mul (2 * bv)).const_sub Ws) hne1
  rw [hder.deriv]
  field_simp
  ring

/-- During the trim, the length H − A_c·W has the time-independent value Ws·(A₀ − A_c). -/
theorem height_minus_critical_ratio_times_width_conserved (Hs Ws av bv t : ℝ) (hHs : 0 < Hs) (hWs : 0 < Ws) (hav : 0 < av) (hbv : 0 < bv)
    (ht : 0 < t) :
    Hs - av * t - av / (2 * bv) * (Ws - 2 * bv * t) = Ws * (Hs / Ws - av / (2 * bv)) := by
  field_simp
  ring

/-- Where the width is nonzero, dA/dt = 2·bv·K/W², with the constant length K = Hs − A_c·Ws. -/
theorem aspect_ratio_rate_in_terms_of_conserved_length (Hs Ws av bv t : ℝ) (hHs : 0 < Hs) (hWs : 0 < Ws) (hav : 0 < av) (hbv : 0 < bv)
    (ht : 0 < t) (hne : Ws - 2 * bv * t ≠ 0) (hne1 : (Ws - 2 * bv * t) ^ 2 ≠ 0) :
    deriv (fun t ↦ (Hs - av * t) / (Ws - 2 * bv * t)) t = 2 * bv * (Hs - av / (2 * bv) * Ws) / (Ws - 2 * bv * t) ^ 2 := by
  have hder : HasDerivAt (fun t ↦ (Hs - av * t) / (Ws - 2 * bv * t)) _ t :=
    (((hasDerivAt_id' _).const_mul av).const_sub Hs).fun_div (((hasDerivAt_id' _).const_mul (2 * bv)).const_sub Ws) hne
  rw [hder.deriv]
  field_simp
  ring

/-- A line trimmed to a nonzero width W has the aspect ratio A = A_c + (A₀ − A_c)·Ws/W. -/
theorem aspect_ratio_at_trimmed_width (Hs Ws av bv t : ℝ) (hHs : 0 < Hs) (hWs : 0 < Ws) (hav : 0 < av) (hbv : 0 < bv)
    (ht : 0 < t) (hne : Ws - 2 * bv * t ≠ 0) :
    (Hs - av * t) / (Ws - 2 * bv * t) = av / (2 * bv) + (Hs / Ws - av / (2 * bv)) * Ws / (Ws - 2 * bv * t) := by
  grind

/-- The net change A − A₀ of the aspect ratio equals A₀ − A_c times the ratio of the lost width 2·bv·t to the remaining nonzero width W. -/
theorem net_change_of_aspect_ratio (Hs Ws av bv t : ℝ) (hHs : 0 < Hs) (hWs : 0 < Ws) (hav : 0 < av) (hbv : 0 < bv)
    (ht : 0 < t) (hne : Ws - 2 * bv * t ≠ 0) :
    (Hs - av * t) / (Ws - 2 * bv * t) - Hs / Ws = (Hs / Ws - av / (2 * bv)) * (2 * bv * t) / (Ws - 2 * bv * t) := by
  grind

/-- A line with initial height A_c·Ws keeps the aspect ratio A_c as long as its width is nonzero. -/
theorem critical_aspect_ratio_stays_constant (Ws av bv t : ℝ) (hWs : 0 < Ws) (hav : 0 < av) (hbv : 0 < bv) (ht : 0 < t)
    (hne : Ws - 2 * bv * t ≠ 0) :
    (av * Ws / (2 * bv) - av * t) / (Ws - 2 * bv * t) = av / (2 * bv) := by
  field_simp

/-- The time Hs/av at which the height would vanish, divided by the time Ws/(2·bv) at which the width would vanish, equals A₀/A_c. -/
theorem ratio_of_vanishing_times (Hs Ws av bv : ℝ) (hHs : 0 < Hs) (hWs : 0 < Ws) (hav : 0 < av) (hbv : 0 < bv) :
    Hs / av / (Ws / (2 * bv)) = Hs / Ws / (av / (2 * bv)) := by
  ring

/-- Let W_opt = Hm/Am, assumed different from Ws, be the width at which both limits hold with equality, and let A_opt = (Hs − Hm)/(Ws − W_opt) be the ratio of height loss to width loss that leads there. Then A₀ − A_opt = W_opt·(Am − A₀)/(Ws − W_opt). -/
theorem initial_aspect_ratio_minus_ratio_reaching_both_limits (Hs Ws Am Hm : ℝ) (hHs : 0 < Hs) (hWs : 0 < Ws) (hAm : 0 < Am) (hHm : 0 < Hm)
    (hne : Ws - Hm / Am ≠ 0) :
    Hs / Ws - (Hs - Hm) / (Ws - Hm / Am) = Hm / Am * (Am - Hs / Ws) / (Ws - Hm / Am) := by
  grind

/-- With a receding floor, the ridge of resist and pedestal has the height Hs − av·t + fv·t. Where its width W is nonzero, its aspect ratio changes at a rate equal to 2·bv/W times the difference between that aspect ratio and (av − fv)/(2·bv). -/
theorem aspect_ratio_rate_with_receding_floor (Hs Ws av bv fv t : ℝ) (hHs : 0 < Hs) (hWs : 0 < Ws) (hav : 0 < av) (hbv : 0 < bv)
    (hfv : 0 < fv) (ht : 0 < t) (hne : Ws - 2 * bv * t ≠ 0) :
    deriv (fun t ↦ (Hs - av * t + fv * t) / (Ws - 2 * bv * t)) t = 2 * bv / (Ws - 2 * bv * t) * ((Hs - av * t + fv * t) / (Ws - 2 * bv * t) - (av - fv) / (2 * bv)) := by
  have hder : HasDerivAt (fun t ↦ (Hs - av * t + fv * t) / (Ws - 2 * bv * t)) _ t :=
    ((((hasDerivAt_id' _).const_mul av).const_sub Hs).fun_add ((hasDerivAt_id' _).const_mul fv)).fun_div (((hasDerivAt_id' _).const_mul (2 * bv)).const_sub Ws) hne
  rw [hder.deriv]
  field_simp
  ring

/-- An upper corner moving inward at the rate kv and downward at the rate kv + sv retreats along the direction th at the speed kv·sin th + (kv + sv)·cos th. This speed minus the speed kv + sv·cos th of a plane of that orientation equals kv·(sin th + cos th − 1). -/
theorem corner_speed_minus_plane_speed (kv sv th : ℝ) (hkv : 0 < kv) (hsv : 0 < sv) (hth : 0 < th) :
    kv * sin th + (kv + sv) * cos th - (kv + sv * cos th) = kv * (sin th + cos th - 1) := by
  ring

end AspectRatioOfAResistLine
